import Mathlib

/-!
# Mobility of a two-dimensional electron gas with remote donors

A two-dimensional electron gas of zero thickness fills one parabolic, isotropic subband with spin degeneracy 2 at zero temperature. Ionised donors of charge +es, randomly placed in a parallel plane at distance ds, are the only scatterers, treated to lowest order. The response to the applied field is linear, and the permittivity eps is uniform.

The electrons have charge −es, effective mass ms, Fermi wavevector ks and relaxation time taus at the Fermi energy; hs is the reduced Planck constant. Ds is the density of states per area, spin included. Us is the screened potential energy component of one donor at wavevector qs, apart from a position-dependent phase. nis is the number of donors per area, qTFs the Thomas–Fermi screening wavevector, and rates the inverse relaxation time in the limit ks·ds ≫ 1 and qTFs·ds ≫ 1.
-/

open Real

namespace MobilityOfATwoDimensionalElectron

/-- The closed form of the screened donor potential energy satisfies the self-consistency equation: it equals the bare donor term plus the term from the density change it induces in the electron gas. -/
theorem screened_donor_potential_is_self_consistent (qs ds es eps Ds Us : ℝ) (hqs : 0 < qs) (hds : 0 < ds) (hes : 0 < es) (heps : 0 < eps)
    (hDs : 0 < Ds)
    (eUs : Us = (-es ^ 2) / (2 * eps) * exp ((-qs) * ds) / (qs + es ^ 2 * Ds / (2 * eps))) :
    Us = (-es ^ 2) * exp ((-qs) * ds) / (2 * eps * qs) - es ^ 2 * Ds * Us / (2 * eps * qs) := by
  subst eUs
  field_simp
  ring

/-- The conductivity written as es² times the density of states, the relaxation time and half the squared Fermi velocity equals the Drude form n·es²·taus/ms, with electron density n = ks²/(2π). -/
theorem conductivity_from_density_of_states_eq_drude (es ks ms hs taus : ℝ) (hes : 0 < es) (hks : 0 < ks) (hms : 0 < ms) (hhs : 0 < hs)
    (htaus : 0 < taus) :
    es ^ 2 * (ms / (π * hs ^ 2)) * taus * (hs * ks / ms) ^ 2 / 2 = ks ^ 2 / (2 * π) * es ^ 2 * taus / ms := by
  field_simp

/-- If the inverse relaxation time has its limiting form for a distant donor plane, the mobility es/(ms·rates) equals 8·es·(ks·ds)³/(π·hs·nis). This expression contains neither the effective mass nor the permittivity. -/
theorem mobility_from_distant_donor_rate (ds es eps ks ms hs nis qTFs rates : ℝ) (hds : 0 < ds) (hes : 0 < es) (heps : 0 < eps)
    (hks : 0 < ks) (hms : 0 < ms) (hhs : 0 < hs) (hnis : 0 < nis)
    (eqTFs : qTFs = ms * es ^ 2 / (2 * π * eps * hs ^ 2))
    (erates : rates = nis * ms / (2 * π * hs ^ 3 * ks ^ 3) * (es ^ 2 / (2 * eps)) ^ 2 / (4 * ds ^ 3 * qTFs ^ 2)) :
    es / (ms * rates) = 8 * es * (ks * ds) ^ 3 / (π * hs * nis) := by
  subst erates eqTFs
  field_simp
  ring

end MobilityOfATwoDimensionalElectron
